import Mathlib

/-!
# Scharfetter–Gummel edge currents and the conductance of a three-node resistor

Electrons (charge −q) drift and diffuse on a mesh, obeying Boltzmann statistics at uniform temperature T. An edge of length h and cross-section A joins nodes with electron densities na and nb; d is the electrostatic potential at the second node minus that at the first, divided by kT/q. With B(z) = z/(eᶻ − 1) and diffusivity D, fwd = nb·B(d) and bwd = na·B(−d) are the one-way Scharfetter–Gummel conventional currents, first node to second and back, divided by qDA/h. In equilibrium nb = na·exp(d), and the edge density nb·B(d) sets the edge's small-signal conductance.

A three-node resistor has two edges in series, with equilibrium conductances Ga and Gb, sum Gs = Ga + Gb and asymmetry et = (Ga − Gb)/(2·Gs). Its small-signal admittance at zero frequency, taken as given, is Gs·(1/4 − et²).
-/

open Real

namespace ScharfetterGummelEdgeCurrentsAndThe

/-- For positive densities and d > 0, the ratio of the forward to the backward one-way current of an edge is (nb/na)·exp(−d). -/
theorem one_way_current_ratio (d na nb bwd fwd : ℝ) (hd : 0 < d) (hna : 0 < na) (hnb : 0 < nb) (hne : exp (-d) - 1 ≠ 0)
    (hne1 : exp d - 1 ≠ 0) (hne2 : bwd ≠ 0) (ebwd : bwd = na * (-d) / (exp (-d) - 1))
    (efwd : fwd = nb * d / (exp d - 1)) :
    fwd / bwd = nb * exp (-d) / na := by
  subst efwd ebwd
  simp only [Real.exp_add, Real.exp_sub, Real.exp_neg]
  field_simp
  ring

/-- For na > 0 and d > 0, with the equilibrium density na·exp(d) written in place of nb, the edge density nb·B(d) equals na·nb·d/(nb − na). -/
theorem equilibrium_edge_density_from_nodal_densities (d na : ℝ) (hd : 0 < d) (hna : 0 < na) (hne : exp d - 1 ≠ 0) (hne1 : na * exp d - na ≠ 0) :
    na * exp d * d / (exp d - 1) = na * na * exp d * d / (na * exp d - na) := by
  field_simp

/-- For positive edge conductances, the three-node resistor's zero-frequency admittance Gs·(1/4 − et²) equals the series conductance Ga·Gb/(Ga + Gb) of its two edges. -/
theorem zero_frequency_admittance_eq_series_conductance (Ga Gb Gs et : ℝ) (hGa : 0 < Ga) (hGb : 0 < Gb) (eGs : Gs = Ga + Gb)
    (eet : et = (Ga - Gb) / (2 * Gs)) :
    Gs * (1 / 4 - et ^ 2) = Ga * Gb / Gs := by
  subst eet eGs
  field_simp
  ring

end ScharfetterGummelEdgeCurrentsAndThe
